import Mathlib

/-!
# Optical path change of a uniformly densified silica plate

A plane-parallel silica plate of thickness L and refractive index n > 1 stands in air and is crossed once by light at normal incidence. Its density changes uniformly by the factor 1 + x. The plate changes size freely and equally in all directions, and its polarisable units keep their number and their polarisability α. With N units per volume, the Lorentz–Lorenz relation reads A = (n² − 1)/(n² + 2), where A = Nα/(3ε₀). To first order in x, the index changes by g·x, where g = (n² − 1)(n² + 2)/(6n) is the derivative of the index with respect to x at x = 0. The optical path between fixed planes then changes by L·x·K, the sum of the index term L·x·g and the thickness term −L·x·(n − 1)/3, so K = g − (n − 1)/3. The theorems take these expressions for A, g and K as hypotheses.
-/

open Real

namespace OpticalPathChangeOfAUniformly

/-- With A = (n² − 1)/(n² + 2), the product of 3A and the local-field factor 1 + (n² − 1)/3 equals the susceptibility n² − 1. -/
theorem lorentz_lorenz_gives_susceptibility (n A : ℝ) (hn : 0 < n) (eA : A = (n ^ 2 - 1) / (n ^ 2 + 2)) :
    3 * A * (1 + (n ^ 2 - 1) / 3) = n ^ 2 - 1 := by
  subst eA
  field_simp
  ring

/-- The fractional density change 1/A − 1, at which A(1 + x) reaches 1, equals 3/(n² − 1). -/
theorem upper_density_limit_in_terms_of_index (n A : ℝ) (hn : 0 < n) (hne : A ≠ 0) (hne1 : n ^ 2 - 1 ≠ 0)
    (eA : A = (n ^ 2 - 1) / (n ^ 2 + 2)) :
    1 / A - 1 = 3 / (n ^ 2 - 1) := by
  subst eA
  field_simp
  ring

/-- The Fresnel amplitude coefficients 2/(n + 1) for entering the plate and 2n/(n + 1) for leaving it have the product 4n/(n + 1)². -/
theorem product_of_fresnel_transmission_coefficients (n : ℝ) (hn : 0 < n) :
    2 / (n + 1) * (2 * n / (n + 1)) = 4 * n / (n + 1) ^ 2 := by
  field_simp
  ring

/-- The first-order coefficient K of the optical path change equals (n − 1)(n³ + n² + 2)/(6n). -/
theorem path_coefficient_factorised (n g K : ℝ) (hn : 0 < n) (eg : g = (n ^ 2 - 1) * (n ^ 2 + 2) / (6 * n))
    (eK : K = g - (n - 1) / 3) :
    K = (n - 1) * (n ^ 3 + n ^ 2 + 2) / (6 * n) := by
  subst eK eg
  field_simp
  ring

/-- The ratio of g to (n − 1)/3, which compares the size of the index term with that of the thickness term, equals (n + 1)(n² + 2)/(2n). -/
theorem index_to_thickness_term_ratio (n g : ℝ) (hn : 0 < n) (hne : (n - 1) / 3 ≠ 0)
    (eg : g = (n ^ 2 - 1) * (n ^ 2 + 2) / (6 * n)) :
    g / ((n - 1) / 3) = (n + 1) * (n ^ 2 + 2) / (2 * n) := by
  subst eg
  grind

/-- The cubic n³ + n² − 4n + 2, the numerator over 2n of the amount by which the ratio of g to (n − 1)/3 exceeds 3, factorises as (n − 1)(n² + 2n − 2). -/
theorem ratio_excess_numerator_factorised (n : ℝ) (hn : 0 < n) :
    n ^ 3 + n ^ 2 - 4 * n + 2 = (n - 1) * (n ^ 2 + 2 * n - 2) := by
  ring

/-- The ratio of g to (n − 1)/3, the size of the index term relative to the thickness term, equals 3 plus (n − 1)(n² + 2n − 2)/(2n). -/
theorem index_to_thickness_term_ratio_eq_three_plus_excess (n g : ℝ) (hn : 0 < n) (hne : (n - 1) / 3 ≠ 0)
    (eg : g = (n ^ 2 - 1) * (n ^ 2 + 2) / (6 * n)) :
    g / ((n - 1) / 3) = 3 + (n - 1) * (n ^ 2 + 2 * n - 2) / (2 * n) := by
  subst eg
  grind

/-- The first-order path coefficient K is the sum of 2(n − 1)/3 and (n − 1)²(n² + 2n − 2)/(6n). -/
theorem path_coefficient_as_sum_of_two_parts (n g K : ℝ) (hn : 0 < n) (eg : g = (n ^ 2 - 1) * (n ^ 2 + 2) / (6 * n))
    (eK : K = g - (n - 1) / 3) :
    K = 2 * (n - 1) / 3 + (n - 1) ^ 2 * (n ^ 2 + 2 * n - 2) / (6 * n) := by
  subst eK eg
  field_simp
  ring

/-- Multiplied out in powers of the index, the first-order path coefficient K equals (n³ − n + 2 − 2/n)/6. -/
theorem path_coefficient_in_powers_of_index (n g K : ℝ) (hn : 0 < n) (eg : g = (n ^ 2 - 1) * (n ^ 2 + 2) / (6 * n))
    (eK : K = g - (n - 1) / 3) :
    K = (n ^ 3 - n + 2 - 2 / n) / 6 := by
  subst eK eg
  field_simp
  ring

end OpticalPathChangeOfAUniformly
